import Mathlib

/-!
# Page writes in a first-in, first-out flash log

A flash drive writes all pages to one log and reclaims its blocks first in, first out. User writes pick pages independently at random, each page with its own fixed probability. A copy that is still valid when it reaches the end of the log is relocated, that is, written again.

For one page, u > 0 is the mean number of user writes it receives in the time a copy takes to reach the end of the log. In the limit of many pages, exp(−u) is the probability that the copy is still valid there, and u / (1 − exp(−u)) is the mean number of writes of the page in that same time, relocations included. The expression u − 2 + (u + 2) exp(−u) is a factor in the second derivative of this mean number with respect to u.
-/

open Real

namespace PageWritesInAFirstIn

/-- The derivative of a page's mean number of writes, relocations included, with respect to its mean number of user writes u is (1 − (1 + u) exp(−u)) / (1 − exp(−u))². -/
theorem deriv_mean_page_writes (u : ℝ) (hu : 0 < u) (hne : 1 - exp (-u) ≠ 0) (hne1 : (1 - exp (-u)) ^ 2 ≠ 0) :
    deriv (fun u ↦ u / (1 - exp (-u))) u = (1 - (1 + u) * exp (-u)) / (1 - exp (-u)) ^ 2 := by
  have hder : HasDerivAt (fun u ↦ u / (1 - exp (-u))) _ u :=
    (hasDerivAt_id' _).fun_div ((hasDerivAt_id' _).fun_neg.exp.const_sub 1) hne
  rw [hder.deriv]
  ring

/-- For u > 0, the factor u − 2 + (u + 2) exp(−u) has the derivative 1 − (1 + u) exp(−u) with respect to u. -/
theorem deriv_factor_of_second_deriv_mean_page_writes (u : ℝ) (hu : 0 < u) :
    deriv (fun u ↦ u - 2 + (u + 2) * exp (-u)) u = 1 - (1 + u) * exp (-u) := by
  have hder : HasDerivAt (fun u ↦ u - 2 + (u + 2) * exp (-u)) _ u :=
    ((hasDerivAt_id' _).sub_const 2).fun_add (((hasDerivAt_id' _).add_const 2).fun_mul (hasDerivAt_id' _).fun_neg.exp)
  rw [hder.deriv]
  ring

end PageWritesInAFirstIn
